import Mathlib

/-!
# Hydrogen coverage in silicon growth from silane

Silicon grows from silane on a surface whose sites are either bare or hold one hydrogen atom. Adsorption needs bare neighbouring sites, occupied at random, and each adsorbed molecule leaves four hydrogen atoms on the surface. Hydrogen is lost only by desorption, at a rate proportional to the coverage, and the coverage is steady.

r > 0 is the hydrogen supply to a bare surface divided by the hydrogen loss from a full one. th is the fraction of sites that hold hydrogen when adsorption needs two bare sites. At fixed temperature, (1 - th) / (1 + th) is the order of the growth rate in silane flux.

For adsorption that needs q bare sites, x is the fraction of sites that hold hydrogen, and the steady state has ln r = ln x - q ln(1 - x).
-/

open Real

namespace HydrogenCoverageInSiliconGrowthFrom

/-- The closed expression for the hydrogen coverage th in terms of r satisfies the steady-state balance th = r (1 - th)² for two-site adsorption. -/
theorem coverage_solves_steady_state_balance (r th : ℝ) (hr : 0 < r) (eth : th = (1 + 2 * r - √(1 + 4 * r)) / (2 * r)) :
    th = r * (1 - th) ^ 2 := by
  subst eth
  grind

/-- For two-site adsorption, the order in silane flux, (1 - th) / (1 + th), equals 1 / √(1 + 4r). -/
theorem flux_order_eq_one_div_sqrt (r th : ℝ) (hr : 0 < r) (hne : 1 + th ≠ 0)
    (eth : th = (1 + 2 * r - √(1 + 4 * r)) / (2 * r)) :
    (1 - th) / (1 + th) = 1 / √(1 + 4 * r) := by
  subst eth
  grind

/-- When adsorption needs q bare sites, the derivative of ln r with respect to ln x, where x is the hydrogen coverage, is (1 + (q - 1) x) / (1 - x). -/
theorem log_derivative_of_supply_loss_ratio_for_q_sites (x q : ℝ) (hx : 0 < x) (hq : 0 < q) (hne : 1 - x ≠ 0) :
    x * deriv (fun x ↦ log x - q * log (1 - x)) x = (1 + (q - 1) * x) / (1 - x) := by
  have hder : HasDerivAt (fun x ↦ log x - q * log (1 - x)) _ x :=
    ((hasDerivAt_id' _).log (by positivity)).fun_sub ((((hasDerivAt_id' _).const_sub 1).log hne).const_mul q)
  rw [hder.deriv]
  field_simp
  ring

end HydrogenCoverageInSiliconGrowthFrom
